import Mathlib

/-!
# Current mismatch and node voltage difference in a cross-coupled latch

Two n-channel transistors with a common grounded source follow the square law in saturation. They have mean current factor b and relative current-factor difference dl (transistor 1 minus transistor 2, divided by b). Their mean overdrive is u, and w is the overdrive of transistor 1 minus that of transistor 2.

In a latch, the gate of each transistor is tied to the drain of the other. Each drain node has the same constant capacitance C. The latch is fired at time 0 with mean overdrive U. The gate voltage of transistor 1 minus that of transistor 2 starts at v0 and, with the mean node voltage held, is vh at time t. D is the threshold voltage of transistor 1 minus that of transistor 2, and tau = C/(b·U). The expressions for the voltage difference over time are first order in the mismatches and v0.
-/

open Real

namespace CurrentMismatchAndNodeVoltageDifference

/-- The square-law drain current of transistor 1 minus that of transistor 2 equals b·u·w + (b·dl/2)·(u² + w²/4). -/
theorem drain_current_difference_of_mismatched_pair (dl b u w : ℝ) (hdl : 0 < dl) (hb : 0 < b) (hu : 0 < u) (hw : 0 < w) :
    b / 2 * (1 + dl / 2) * (u + w / 2) ^ 2 - b / 2 * (1 - dl / 2) * (u - w / 2) ^ 2 = b * u * w + b * dl / 2 * (u ^ 2 + w ^ 2 / 4) := by
  ring

/-- The square-law drain currents of the two transistors add up to b·(u² + w²/4 + dl·u·w/2). -/
theorem drain_current_sum_of_mismatched_pair (dl b u w : ℝ) (hdl : 0 < dl) (hb : 0 < b) (hu : 0 < u) (hw : 0 < w) :
    b / 2 * (1 + dl / 2) * (u + w / 2) ^ 2 + b / 2 * (1 - dl / 2) * (u - w / 2) ^ 2 = b * (u ^ 2 + w ^ 2 / 4 + dl * u * w / 2) := by
  ring

/-- For the exponential expression for the voltage difference in the held latch, tau times its time derivative at t equals vh − D + U·dl/2. -/
theorem held_latch_solution_satisfies_linear_equation (t dl D U tau v0 vh : ℝ) (ht : 0 < t) (hdl : 0 < dl) (hD : 0 < D) (hU : 0 < U)
    (htau : 0 < tau) (hv0 : 0 < v0)
    (evh : vh = D - U * dl / 2 + (v0 - D + U * dl / 2) * exp (t / tau)) :
    tau * deriv (fun t ↦ D - U * dl / 2 + (v0 - D + U * dl / 2) * exp (t / tau)) t = vh - D + U * dl / 2 := by
  subst evh
  have hder : HasDerivAt (fun t ↦ D - U * dl / 2 + (v0 - D + U * dl / 2) * exp (t / tau)) _ t :=
    (((hasDerivAt_id' _).div_const tau).exp.const_mul (v0 - D + U * dl / 2)).const_add (D - U * dl / 2)
  rw [hder.deriv]
  field_simp
  ring

/-- At time 0, the expression for the voltage difference in the latch with held mean node voltage equals the initial difference v0. -/
theorem held_latch_solution_starts_at_v0 (dl D U tau v0 : ℝ) (hdl : 0 < dl) (hD : 0 < D) (hU : 0 < U) (htau : 0 < tau)
    (hv0 : 0 < v0) :
    D - U * dl / 2 + (v0 - D + U * dl / 2) * exp (0 / tau) = v0 := by
  norm_num

/-- At time 0, the expression for the voltage difference in the latch with freely discharging nodes equals the initial difference v0. -/
theorem discharging_latch_solution_starts_at_v0 (dl D U tau v0 : ℝ) (hdl : 0 < dl) (hD : 0 < D) (hU : 0 < U) (htau : 0 < tau)
    (hv0 : 0 < v0) (hne : 1 + 0 / (2 * tau) ≠ 0) :
    D - U / (1 + 0 / (2 * tau)) * dl / 3 + (v0 - D + U * dl / 3) * (1 + 0 / (2 * tau)) ^ 2 = v0 := by
  ring

end CurrentMismatchAndNodeVoltageDifference
